import Mathlib

/-!
# Electrode potential and free energy of a metal nanofilament in an oxide

A metal filament of radius r and a flat bulk electrode of the same metal touch an oxide that conducts the metal's ions and blocks electrons. Temperature and pressure are fixed, the metal is incompressible, and the interface energy is constant. g is the free energy per area of the metal/oxide interface, Om the volume per atom, ell the length of the straight part of a filament with a hemispherical tip, and L the length of a cylindrical filament between two inert conductors.

mub is the chemical potential per atom in the bulk electrode, mui the electrochemical potential of an ion, equal at both electrodes; mueb and muef are those of an electron in the bulk electrode and the filament. zq is the ion's charge number, eq the elementary charge, and ze the ion's charge. A source holds the filament at a potential lower than the bulk electrode's by us.
-/

open Real

namespace ElectrodePotentialAndFreeEnergyOf

/-- When a filament with a hemispherical tip grows in length at fixed radius, its interface energy rises by 2·g·Om/r per added atom. -/
theorem interface_energy_per_added_atom_at_hemispherical_tip (r g Om ell : ℝ) (hr : 0 < r) (hg : 0 < g) (hOm : 0 < Om) (hell : 0 < ell)
    (hne : deriv (fun ell ↦ (π * r ^ 2 * ell + 2 * π * r ^ 3 / 3) / Om) ell ≠ 0) :
    deriv (fun ell ↦ g * (2 * π * r * ell + 2 * π * r ^ 2)) ell / deriv (fun ell ↦ (π * r ^ 2 * ell + 2 * π * r ^ 3 / 3) / Om) ell = 2 * g * Om / r := by
  have hder1 : HasDerivAt (fun ell ↦ g * (2 * π * r * ell + 2 * π * r ^ 2)) _ ell :=
    (((hasDerivAt_id' _).const_mul (2 * π * r)).add_const (2 * π * r ^ 2)).const_mul g
  have hder2 : HasDerivAt (fun ell ↦ (π * r ^ 2 * ell + 2 * π * r ^ 3 / 3) / Om) _ ell :=
    (((hasDerivAt_id' _).const_mul (π * r ^ 2)).add_const (2 * π * r ^ 3 / 3)).div_const Om
  rw [hder1.deriv, hder2.deriv]
  field_simp

/-- If the chemical potential per atom is higher in the filament than in the bulk electrode by g·Om/r, and both are in equilibrium with the same ions, the filament's electrode potential minus that of the bulk electrode is −g·Om/(zq·eq·r). -/
theorem electrode_potential_shift_of_cylindrical_filament (r g Om mub mui zq eq mueb muef : ℝ) (hr : 0 < r) (hg : 0 < g) (hOm : 0 < Om)
    (hmub : 0 < mub) (hmui : 0 < mui) (hzq : 0 < zq) (heq : 0 < eq)
    (emueb : mueb = (mub - mui) / zq) (emuef : muef = (mub + g * Om / r - mui) / zq) :
    (-muef) / eq + mueb / eq = (-g) * Om / (zq * eq * r) := by
  subst emuef emueb
  ring

/-- At the radius g·Om/(ze·us), the side interface energy of a cylindrical filament minus the work done by the source in forming it from the bulk electrode is π·L·g²·Om/(ze·us). -/
theorem free_energy_at_critical_radius_under_bias (L g Om ze us : ℝ) (hL : 0 < L) (hg : 0 < g) (hOm : 0 < Om) (hze : 0 < ze) (hus : 0 < us) :
    2 * π * (g * Om / (ze * us)) * L * g - π * (g * Om / (ze * us)) ^ 2 * L * ze * us / Om = π * L * g ^ 2 * Om / (ze * us) := by
  field_simp
  ring

end ElectrodePotentialAndFreeEnergyOf
